import Mathlib

/-!
# Trap-limited diffusion of a charged impurity: trap saturation and the internal field

An impurity of charge +q (modelling Cu in boron-doped silicon) diffuses with constant free diffusivity D and binds in local equilibrium to immobile acceptor traps, one atom per trap. Solutions are ideal, holes obey Boltzmann's law, and the material is quasi-neutral.

cf is the free concentration, Ks the binding constant, Ns the uniform trap density, bs = Ns·Ks·cf/(1+Ks·cf) the bound concentration, Cs = cf+bs the total concentration, bts = bs/Ns the trap occupancy, ths = Cs/Ns the loading, ss the slope dCs/dcf, and fs = Ks·Ns/(1+Ks·Ns) the dilute bound fraction.

The following diffusivities of the total impurity are taken as given. Neglecting the internal electric field, the diffusivity is D₀ = D/ss, with dilute value D* = D/(1+Ks·Ns). Including drift, it is D_eff = D·(1/ss+cf/(Ns−Cs)) = D₀·(1+ds), where ds = (ths−bts²)/(1−ths) is the relative field correction.
-/

open Real

namespace TrapLimitedDiffusionOfACharged

/-- The bound concentration Ns·Ks·cf/(1 + Ks·cf) satisfies the mass-action law: it equals the binding constant times the free concentration times the density of empty traps. -/
theorem bound_concentration_satisfies_mass_action (cf Ks Ns bs : ℝ) (hcf : 0 < cf) (hKs : 0 < Ks) (hNs : 0 < Ns)
    (ebs : bs = Ns * Ks * cf / (1 + Ks * cf)) :
    bs = Ks * cf * (Ns - bs) := by
  subst ebs
  field_simp
  ring

/-- The derivative of the total concentration with respect to the free concentration is ss = 1 + Ks·Ns/(1 + Ks·cf)². -/
theorem deriv_total_concentration_wrt_free (cf Ks Ns ss : ℝ) (hcf : 0 < cf) (hKs : 0 < Ks) (hNs : 0 < Ns)
    (ess : ss = 1 + Ks * Ns / (1 + Ks * cf) ^ 2) :
    deriv (fun cf ↦ cf + Ns * Ks * cf / (1 + Ks * cf)) cf = ss := by
  subst ess
  have hder : HasDerivAt (fun cf ↦ cf + Ns * Ks * cf / (1 + Ks * cf)) _ cf :=
    (hasDerivAt_id' _).fun_add (((hasDerivAt_id' _).const_mul (Ns * Ks)).fun_div (((hasDerivAt_id' _).const_mul Ks).const_add 1) (by positivity))
  rw [hder.deriv]
  ring

/-- The free concentration times the derivative dCs/dcf equals the trap density times the difference between the loading and the squared trap occupancy. -/
theorem free_concentration_times_slope_eq (cf Ks Ns bs bts Cs ths : ℝ) (hcf : 0 < cf) (hKs : 0 < Ks) (hNs : 0 < Ns)
    (ebs : bs = Ns * Ks * cf / (1 + Ks * cf)) (ebts : bts = bs / Ns) (eCs : Cs = cf + bs)
    (eths : ths = Cs / Ns) :
    cf * deriv (fun cf ↦ cf + Ns * Ks * cf / (1 + Ks * cf)) cf = Ns * (ths - bts ^ 2) := by
  subst eths eCs ebts ebs
  have hder : HasDerivAt (fun cf ↦ cf + Ns * Ks * cf / (1 + Ks * cf)) _ cf :=
    (hasDerivAt_id' _).fun_add (((hasDerivAt_id' _).const_mul (Ns * Ks)).fun_div (((hasDerivAt_id' _).const_mul Ks).const_add 1) (by positivity))
  rw [hder.deriv]
  field_simp
  ring

/-- For a loading other than 1, the relative field correction minus the loading equals (ths² − bts²)/(1 − ths). -/
theorem field_correction_sub_loading (cf Ks Ns bs bts Cs ths ds : ℝ) (hcf : 0 < cf) (hKs : 0 < Ks) (hNs : 0 < Ns)
    (hne : 1 - ths ≠ 0) (ebs : bs = Ns * Ks * cf / (1 + Ks * cf)) (ebts : bts = bs / Ns)
    (eCs : Cs = cf + bs) (eths : ths = Cs / Ns) (eds : ds = (ths - bts ^ 2) / (1 - ths)) :
    ds - ths = (ths ^ 2 - bts ^ 2) / (1 - ths) := by
  subst eds eths eCs ebts ebs
  grind

/-- For a loading other than 1, the ratio ths/(1 − ths) minus the relative field correction equals bts²/(1 − ths). -/
theorem loading_ratio_sub_field_correction (cf Ks Ns bs bts Cs ths ds : ℝ) (hcf : 0 < cf) (hKs : 0 < Ks) (hNs : 0 < Ns)
    (hne : 1 - ths ≠ 0) (ebs : bs = Ns * Ks * cf / (1 + Ks * cf)) (ebts : bts = bs / Ns)
    (eCs : Cs = cf + bs) (eths : ths = Cs / Ns) (eds : ds = (ths - bts ^ 2) / (1 - ths)) :
    ths / (1 - ths) - ds = bts ^ 2 / (1 - ths) := by
  subst eds eths eCs ebts ebs
  ring

/-- In terms of the trap occupancy, the loading is bts + bts/(Ks·Ns·(1 − bts)). -/
theorem loading_in_terms_of_occupancy (cf Ks Ns bs bts Cs ths : ℝ) (hcf : 0 < cf) (hKs : 0 < Ks) (hNs : 0 < Ns)
    (hne : Ks * Ns * (1 - bts) ≠ 0) (ebs : bs = Ns * Ks * cf / (1 + Ks * cf))
    (ebts : bts = bs / Ns) (eCs : Cs = cf + bs) (eths : ths = Cs / Ns) :
    ths = bts + bts / (Ks * Ns * (1 - bts)) := by
  subst eths eCs ebts ebs
  field_simp
  ring

/-- In terms of the trap occupancy, the slope ss of total against free concentration is 1 + Ks·Ns·(1 − bts)². -/
theorem slope_in_terms_of_occupancy (cf Ks Ns bs bts ss : ℝ) (hcf : 0 < cf) (hKs : 0 < Ks) (hNs : 0 < Ns)
    (ebs : bs = Ns * Ks * cf / (1 + Ks * cf)) (ebts : bts = bs / Ns)
    (ess : ss = 1 + Ks * Ns / (1 + Ks * cf) ^ 2) :
    ss = 1 + Ks * Ns * (1 - bts) ^ 2 := by
  subst ess ebts ebs
  field_simp
  ring

/-- At zero free concentration, the ratio of the derivatives of the bound and total concentrations with respect to cf is fs = Ks·Ns/(1 + Ks·Ns). -/
theorem initial_slope_of_bound_against_total (Ks Ns fs : ℝ) (hKs : 0 < Ks) (hNs : 0 < Ns)
    (hne : deriv (fun cf ↦ cf + Ns * Ks * cf / (1 + Ks * cf)) 0 ≠ 0) (hne1 : 1 + Ks * 0 ≠ 0)
    (efs : fs = Ks * Ns / (1 + Ks * Ns)) :
    deriv (fun cf ↦ Ns * Ks * cf / (1 + Ks * cf)) 0 / deriv (fun cf ↦ cf + Ns * Ks * cf / (1 + Ks * cf)) 0 = fs := by
  subst efs
  have hder1 : HasDerivAt (fun cf ↦ Ns * Ks * cf / (1 + Ks * cf)) _ 0 :=
    ((hasDerivAt_id' _).const_mul (Ns * Ks)).fun_div (((hasDerivAt_id' _).const_mul Ks).const_add 1) (by positivity)
  have hder2 : HasDerivAt (fun cf ↦ cf + Ns * Ks * cf / (1 + Ks * cf)) _ 0 :=
    (hasDerivAt_id' _).fun_add (((hasDerivAt_id' _).const_mul (Ns * Ks)).fun_div (((hasDerivAt_id' _).const_mul Ks).const_add 1) (by positivity))
  rw [hder1.deriv, hder2.deriv]
  ring

/-- At zero free concentration, the expression for D_eff/D, drift term included, equals 1/(1 + Ks·Ns), which is D*/D. -/
theorem effective_diffusivity_at_zero_concentration (Ks Ns : ℝ) (hKs : 0 < Ks) (hNs : 0 < Ns) (hne : 1 + Ks * Ns / (1 + Ks * 0) ^ 2 ≠ 0)
    (hne1 : (1 + Ks * 0) ^ 2 ≠ 0) (hne2 : Ns - (0 + Ns * Ks * 0 / (1 + Ks * 0)) ≠ 0)
    (hne3 : 1 + Ks * 0 ≠ 0) :
    1 / (1 + Ks * Ns / (1 + Ks * 0) ^ 2) + 0 / (Ns - (0 + Ns * Ks * 0 / (1 + Ks * 0))) = 1 / (1 + Ks * Ns) := by
  ring

/-- At zero free concentration, the derivative of D₀/D* = (1 + Ks·Ns)/ss divided by that of the loading, both taken with respect to cf, is 2·fs². This is the initial slope of D₀/D* against loading, due to trap saturation. -/
theorem initial_saturation_slope_eq_two_bound_fraction_sq (Ks Ns fs : ℝ) (hKs : 0 < Ks) (hNs : 0 < Ns)
    (hne : deriv (fun cf ↦ (cf + Ns * Ks * cf / (1 + Ks * cf)) / Ns) 0 ≠ 0)
    (hne1 : 1 + Ks * Ns / (1 + Ks * 0) ^ 2 ≠ 0) (hne2 : (1 + Ks * 0) ^ 2 ≠ 0)
    (hne3 : 1 + Ks * 0 ≠ 0) (efs : fs = Ks * Ns / (1 + Ks * Ns)) :
    deriv (fun cf ↦ (1 + Ks * Ns) / (1 + Ks * Ns / (1 + Ks * cf) ^ 2)) 0 / deriv (fun cf ↦ (cf + Ns * Ks * cf / (1 + Ks * cf)) / Ns) 0 = 2 * fs ^ 2 := by
  subst efs
  have hder1 : HasDerivAt (fun cf ↦ (1 + Ks * Ns) / (1 + Ks * Ns / (1 + Ks * cf) ^ 2)) _ 0 :=
    (hasDerivAt_const _ (1 + Ks * Ns)).fun_div (((hasDerivAt_const _ (Ks * Ns)).fun_div ((((hasDerivAt_id' _).const_mul Ks).const_add 1).fun_pow 2) (by positivity)).const_add 1) (by positivity)
  have hder2 : HasDerivAt (fun cf ↦ (cf + Ns * Ks * cf / (1 + Ks * cf)) / Ns) _ 0 :=
    ((hasDerivAt_id' _).fun_add (((hasDerivAt_id' _).const_mul (Ns * Ks)).fun_div (((hasDerivAt_id' _).const_mul Ks).const_add 1) (by positivity))).div_const Ns
  rw [hder1.deriv, hder2.deriv]
  grind

/-- With κ = Ks·Ns, the trap occupancy at loading ths satisfies the quadratic equation κ·bts² + κ·ths = (1 + κ + κ·ths)·bts. -/
theorem occupancy_satisfies_quadratic (cf Ks Ns bs bts Cs ths : ℝ) (hcf : 0 < cf) (hKs : 0 < Ks) (hNs : 0 < Ns)
    (ebs : bs = Ns * Ks * cf / (1 + Ks * cf)) (ebts : bts = bs / Ns) (eCs : Cs = cf + bs)
    (eths : ths = Cs / Ns) :
    Ks * Ns * bts ^ 2 + Ks * Ns * ths = (1 + Ks * Ns + Ks * Ns * ths) * bts := by
  subst eths eCs ebts ebs
  field_simp
  ring

end TrapLimitedDiffusionOfACharged
